import Mathlib

/-!
# Vacancy wind on a dilute solute in an fcc metal

A dilute solute B in an fcc host A moves by exchange with single vacancies, under weak forces X_A and X_B per atom along the cube axis x. Vacancies are in local equilibrium, and sites beyond the solute's first shell keep their equilibrium vacancy occupation. A vacancy beside the solute exchanges with it at rate w2, and with a given host atom at rate w1 if it stays in the shell, w3 if it leaves. With s half the cube edge, a = X_A s/(2kT) and b = X_B s/(2kT). The steady-state relative change in the number of solute–vacancy pairs with the vacancy ahead is dl. Om, Pn and Qn abbreviate 2w1 + 2w2 + 7w3, 2w1 + 7w3 and 6w3 − 4w1. Gs is L_AB/L_BB, where the solute flux is L_BB X_B + L_AB X_A.
-/

open Real

namespace VacancyWindOnADiluteSolute

/-- The sum of the pair asymmetry dl and the solute jump bias b equals (Pn b + Qn a)/Om. -/
theorem pair_asymmetry_plus_solute_bias (w1 w2 w3 a b Om Pn Qn dl : ℝ) (hw1 : 0 < w1) (hw2 : 0 < w2) (hw3 : 0 < w3) (ha : 0 < a)
    (hb : 0 < b) (eOm : Om = 2 * w1 + 2 * w2 + 7 * w3) (ePn : Pn = 2 * w1 + 7 * w3)
    (eQn : Qn = 6 * w3 - 4 * w1) (edl : dl = (Qn * a - 2 * w2 * b) / Om) :
    dl + b = (Pn * b + Qn * a) / Om := by
  subst edl eQn ePn eOm
  field_simp
  ring

/-- When w1 equals w3, the formula 2(3w3 − 2w1)/(2w1 + 7w3) for the ratio L_AB/L_BB gives 2/9. -/
theorem wind_ratio_for_equal_rates (w3 : ℝ) (hw3 : 0 < w3) :
    2 * (3 * w3 - 2 * w3) / (2 * w3 + 7 * w3) = 2 / 9 := by
  field_simp
  ring

/-- When w1, w2 and w3 are all equal, the reciprocal of the correlation factor (2w1 + 7w3)/(2w1 + 2w2 + 7w3), minus one, is 2/9. -/
theorem inverse_correlation_factor_sub_one_for_equal_rates (w3 : ℝ) (hw3 : 0 < w3) :
    (2 * w3 + 2 * w3 + 7 * w3) / (2 * w3 + 7 * w3) - 1 = 2 / 9 := by
  field_simp
  ring

/-- If the ratio Gs equals 2(3w3 − 2w1)/(2w1 + 7w3), then 1 + Gs equals (13w3 − 2w1)/(2w1 + 7w3). -/
theorem one_add_wind_ratio (w1 w3 Gs : ℝ) (hw1 : 0 < w1) (hw3 : 0 < w3)
    (eGs : Gs = 2 * (3 * w3 - 2 * w1) / (2 * w1 + 7 * w3)) :
    1 + Gs = (13 * w3 - 2 * w1) / (2 * w1 + 7 * w3) := by
  subst eGs
  field_simp
  ring

end VacancyWindOnADiluteSolute
